import Mathlib

/-!
# Conformal variable for the Hubbard series and the propagator ratio of the one-point model

The perturbation series of the half-filled Hubbard model, with interaction U and inverse temperature β, is a series in ξ = U². For the Hubbard atom its convergence radius in ξ is R = (2π/β)². Conformal resummation re-expands it in a variable w defined by ξ = 4Rw/(1 − w)². In the first theorem, y is the ratio ξ/R, positive for real nonzero U.

The second theorem concerns the one-point model with coupling u and bare propagator G₀. There y is the dimensionless bare coupling uG₀², taken positive, and the full propagator is taken to be G = G₀/(1 + y/2). The propagator ratio is then r = G/G₀ = 1/(1 + y/2), and the expansion variable of the bold series is v = uG² = y/(1 + y/2)².
-/

open Real

namespace ConformalVariableForTheHubbardSeries

/-- For y = ξ/R > 0, the value w = (√(1 + y) − 1)/(√(1 + y) + 1) satisfies 4w/(1 − w)² = y, given that (1 − w)² is nonzero. -/
theorem conformal_variable_satisfies_map_equation (y : ℝ) (hy : 0 < y) (hne : (1 - (√(1 + y) - 1) / (√(1 + y) + 1)) ^ 2 ≠ 0) :
    4 * ((√(1 + y) - 1) / (√(1 + y) + 1)) / (1 - (√(1 + y) - 1) / (√(1 + y) + 1)) ^ 2 = y := by
  grind

/-- In the one-point model with bare coupling y > 0, the propagator ratio r = 1/(1 + y/2) obeys r(1 − r) = v/2, where v = y/(1 + y/2)² is the bold coupling. -/
theorem propagator_ratio_satisfies_quadratic_in_bold_coupling (y : ℝ) (hy : 0 < y) :
    1 / (1 + y / 2) * (1 - 1 / (1 + y / 2)) = y / (1 + y / 2) ^ 2 / 2 := by
  field_simp
  ring

end ConformalVariableForTheHubbardSeries
